import Mathlib

/-!
# Thermal response of a node with leakage feedback

A node at a single temperature has heat capacity Cc and loses heat to surroundings at constant temperature through a thermal resistance Rr. Its dissipated power depends on its temperature, with slope ss at the operating point. A small constant extra power q is switched on at time zero, and th is the resulting temperature deviation from the operating point at time tt, with the dissipation linearised in th. The symbol y stands for three times the slope, 3·ss, so that y·Rr/3 is the loop gain Rr·ss.

The leakage power of a chip at fixed voltage is modelled as thermally activated: law is its value at absolute temperature Ts, w its value at the reference temperature Tz, and ep the constant activation energy divided by the Boltzmann constant.
-/

open Real

namespace ThermalResponseOfANodeWith

/-- For a positive slope and a loop gain different from 1, the exponential expression for the temperature deviation satisfies the linearised energy balance: heat storage plus heat loss minus the feedback power equals the added power. -/
theorem temperature_deviation_satisfies_linearized_energy_balance (q Rr Cc ss tt th : ℝ) (hq : 0 < q) (hRr : 0 < Rr) (hCc : 0 < Cc) (hss : 0 < ss)
    (htt : 0 < tt) (hne : 1 - Rr * ss ≠ 0)
    (eth : th = q * Rr / (1 - Rr * ss) * (1 - exp ((-(1 - Rr * ss)) * tt / (Rr * Cc)))) :
    Cc * deriv (fun tt ↦ q * Rr / (1 - Rr * ss) * (1 - exp ((-(1 - Rr * ss)) * tt / (Rr * Cc)))) tt + th / Rr - ss * th = q := by
  subst eth
  have hder : HasDerivAt (fun tt ↦ q * Rr / (1 - Rr * ss) * (1 - exp ((-(1 - Rr * ss)) * tt / (Rr * Cc)))) _ tt :=
    ((((hasDerivAt_id' _).const_mul (-(1 - Rr * ss))).div_const (Rr * Cc)).exp.const_sub 1).const_mul (q * Rr / (1 - Rr * ss))
  rw [hder.deriv]
  field_simp
  ring

/-- The derivative of the thermally activated leakage power with respect to temperature equals the leakage power times the activation energy, divided by the Boltzmann constant and the square of the temperature. -/
theorem activated_leakage_power_temperature_derivative (w ep Ts Tz law : ℝ) (hw : 0 < w) (hep : 0 < ep) (hTs : 0 < Ts) (hTz : 0 < Tz)
    (elaw : law = w * exp (ep * (1 / Tz - 1 / Ts))) :
    deriv (fun Ts ↦ w * exp (ep * (1 / Tz - 1 / Ts))) Ts = law * ep / Ts ^ 2 := by
  subst elaw
  have hder : HasDerivAt (fun Ts ↦ w * exp (ep * (1 / Tz - 1 / Ts))) _ Ts :=
    ((((hasDerivAt_const _ 1).fun_div (hasDerivAt_id' _) (by positivity)).const_sub (1 / Tz)).const_mul ep).exp.const_mul w
  rw [hder.deriv]
  ring

/-- At fixed added power and fixed positive slope, the logarithmic derivative of the steady temperature deviation with respect to the logarithm of the thermal resistance is 1/(1 − loop gain), for a loop gain different from 1. -/
theorem steady_deviation_log_sensitivity_to_thermal_resistance (q Rr y : ℝ) (hq : 0 < q) (hRr : 0 < Rr) (hy : 0 < y) (hne : 1 - y * Rr / 3 ≠ 0) :
    Rr * deriv (fun Rr ↦ log (Rr * q / (1 - y * Rr / 3))) Rr = 1 / (1 - y * Rr / 3) := by
  have hder : HasDerivAt (fun Rr ↦ log (Rr * q / (1 - y * Rr / 3))) _ Rr :=
    (((hasDerivAt_id' _).mul_const q).fun_div ((((hasDerivAt_id' _).const_mul y).div_const 3).const_sub 1) hne).log (by positivity)
  rw [hder.deriv]
  field_simp
  ring

end ThermalResponseOfANodeWith
